import Mathlib

/-!
# Frequency shift of a quartz crystal microbalance during thermal transients

A temperature disturbance θ of a quartz crystal microbalance, measured from the steady temperature before the exposure, is taken to shift the frequency by the fraction A·θ + B·dθ/dt. Here A is the static and B the dynamic temperature coefficient, both positive, and t is the time.

Two transients are considered. In the free decay after heating ends, θ = Th·exp(−t/T), where Th is the temperature rise at switch-off, T the thermal relaxation time, and t counts from switch-off. Under constant heating, θ grows from zero towards a steady rise, which is then called Th, and t counts from the start of heating. This second case is treated only for a crystal whose relaxation time happens to equal B/A, so that θ = Th·(1 − exp(−t/(B/A))).
-/

open Real

namespace FrequencyShiftOfAQuartzCrystal

/-- For a temperature disturbance that decays freely from Th with relaxation time T, the fractional frequency shift at time t is Th·(A − B/T)·exp(−t/T). -/
theorem frequency_shift_during_free_decay (A B Th T t : ℝ) (hA : 0 < A) (hB : 0 < B) (hTh : 0 < Th) (hT : 0 < T) (ht : 0 < t) :
    A * Th * exp ((-t) / T) + B * deriv (fun t ↦ Th * exp ((-t) / T)) t = Th * (A - B / T) * exp ((-t) / T) := by
  have hder : HasDerivAt (fun t ↦ Th * exp ((-t) / T)) _ t :=
    ((hasDerivAt_id' _).fun_neg.div_const T).exp.const_mul Th
  rw [hder.deriv]
  ring

/-- If the crystal warms exponentially from zero towards the steady rise Th with a relaxation time equal to B/A, the fractional frequency shift is A·Th at every time t > 0 during heating. -/
theorem frequency_shift_constant_during_heating_at_matched_relaxation_time (A B Th t : ℝ) (hA : 0 < A) (hB : 0 < B) (hTh : 0 < Th) (ht : 0 < t) :
    A * Th * (1 - exp ((-t) / (B / A))) + B * deriv (fun t ↦ Th * (1 - exp ((-t) / (B / A)))) t = A * Th := by
  have hder : HasDerivAt (fun t ↦ Th * (1 - exp ((-t) / (B / A)))) _ t :=
    (((hasDerivAt_id' _).fun_neg.div_const (B / A)).exp.const_sub 1).const_mul Th
  rw [hder.deriv]
  field_simp
  ring

end FrequencyShiftOfAQuartzCrystal
